import Mathlib

/-!
# Conductance step and spread in a column of magnetic tunnel junctions

A column of magnetic tunnel junctions sums the currents of its n active junctions, those with the read voltage across them. Each junction is in the parallel or the antiparallel state; k is the number of active junctions in the parallel state. The mean conductance of a junction is g in the parallel state and g/(1 + t) in the antiparallel state. Here t = (R_AP − R_P)/R_P, where R_P and R_AP are the reciprocals of these mean conductances. The conductances deviate independently from their means, with the same relative standard deviation q in both states. The variance of the summed conductance is therefore taken as vk = q²[k g² + (n − k)(g/(1 + t))²].
-/

open Real

namespace ConductanceStepAndSpreadInA

/-- The mean conductance of a junction in the parallel state exceeds that in the antiparallel state by g t/(1 + t). -/
theorem parallel_antiparallel_conductance_difference (t g : ℝ) (ht : 0 < t) (hg : 0 < g) :
    g - g / (1 + t) = g * t / (1 + t) := by
  field_simp
  ring

/-- Changing one active junction from antiparallel to parallel changes the variance of the summed conductance by q² times the difference of the squared mean conductances of the two states. -/
theorem variance_change_when_one_junction_becomes_parallel (t g q n k vk : ℝ) (ht : 0 < t) (hg : 0 < g) (hq : 0 < q) (hn : 0 < n) (hk : 0 < k)
    (evk : vk = q ^ 2 * (k * g ^ 2 + (n - k) * (g / (1 + t)) ^ 2)) :
    q ^ 2 * ((k + 1) * g ^ 2 + (n - (k + 1)) * (g / (1 + t)) ^ 2) - vk = q ^ 2 * (g ^ 2 - (g / (1 + t)) ^ 2) := by
  subst evk
  ring

/-- When all n active junctions are in the parallel state, the variance of the summed conductance is n q² g². -/
theorem variance_of_all_parallel_column (t g q n : ℝ) (ht : 0 < t) (hg : 0 < g) (hq : 0 < q) (hn : 0 < n) :
    q ^ 2 * (n * g ^ 2 + (n - n) * (g / (1 + t)) ^ 2) = n * q ^ 2 * g ^ 2 := by
  ring

end ConductanceStepAndSpreadInA
